import Mathlib

/-!
# Exchange energies and their errors from giant Zeeman splittings of exciton lines

In a zinc-blende semiconductor with magnetic ions, a field along z shifts the conduction states by a·m_s and the Γ₈ valence states by v·m_J/3, both as electron energies. The signed exchange energies a and v thus shift the exciton lines. The strong lines (m_J = ±3/2 → m_s = ±1/2) are split by a − v, the σ⁻ energy minus the σ⁺ energy. The weak lines (m_J = ±1/2 → m_s = ∓1/2) are split by a + v/3, the σ⁺ energy minus the σ⁻ energy.

For the errors, d and w are the measured values of a − v and a + v/3, in the case that both are positive. Af = (d + 3w)/4 and Vf = 3(w − d)/4 are the values of a and v that follow from them. The four line energies have independent errors with the same standard error δ, so d and w each have variance 2δ².
-/

open Real

namespace ExchangeEnergiesAndTheirErrorsFrom

/-- One quarter of the sum (a − v) + 3(a + v/3), formed from the strong and weak splittings, is the conduction exchange energy a. -/
theorem conduction_exchange_energy_from_splittings (a v : ℝ) :
    (a - v + 3 * (a + v / 3)) / 4 = a := by
  ring

/-- Three quarters of the difference (a + v/3) − (a − v), the weak splitting minus the strong one, is the valence exchange energy v. -/
theorem valence_exchange_energy_from_splittings (a v : ℝ) :
    3 * (a + v / 3 - (a - v)) / 4 = v := by
  ring

/-- The variance of the conduction exchange energy (d + 3w)/4, by first-order error propagation, is 5/4 in units of δ². -/
theorem variance_of_conduction_exchange_energy (d w : ℝ) (hd : 0 < d) (hw : 0 < w) :
    2 * ((deriv (fun d ↦ (d + 3 * w) / 4) d) ^ 2 + (deriv (fun w ↦ (d + 3 * w) / 4) w) ^ 2) = 5 / 4 := by
  have hder1 : HasDerivAt (fun d ↦ (d + 3 * w) / 4) _ d :=
    ((hasDerivAt_id' _).add_const (3 * w)).div_const 4
  have hder2 : HasDerivAt (fun w ↦ (d + 3 * w) / 4) _ w :=
    (((hasDerivAt_id' _).const_mul 3).const_add d).div_const 4
  rw [hder1.deriv, hder2.deriv]
  ring

/-- The variance of the valence exchange energy 3(w − d)/4, by first-order error propagation, is 9/4 in units of δ². -/
theorem variance_of_valence_exchange_energy (d w : ℝ) (hd : 0 < d) (hw : 0 < w) :
    2 * ((deriv (fun d ↦ 3 * (w - d) / 4) d) ^ 2 + (deriv (fun w ↦ 3 * (w - d) / 4) w) ^ 2) = 9 / 4 := by
  have hder1 : HasDerivAt (fun d ↦ 3 * (w - d) / 4) _ d :=
    (((hasDerivAt_id' _).const_sub w).const_mul 3).div_const 4
  have hder2 : HasDerivAt (fun w ↦ 3 * (w - d) / 4) _ w :=
    (((hasDerivAt_id' _).sub_const d).const_mul 3).div_const 4
  rw [hder1.deriv, hder2.deriv]
  ring

/-- The covariance of the conduction and valence exchange energies, by first-order error propagation, is 3/4 in units of δ². -/
theorem covariance_of_exchange_energies (d w : ℝ) (hd : 0 < d) (hw : 0 < w) :
    2 * (deriv (fun d ↦ (d + 3 * w) / 4) d * deriv (fun d ↦ 3 * (w - d) / 4) d + deriv (fun w ↦ (d + 3 * w) / 4) w * deriv (fun w ↦ 3 * (w - d) / 4) w) = 3 / 4 := by
  have hder1 : HasDerivAt (fun d ↦ (d + 3 * w) / 4) _ d :=
    ((hasDerivAt_id' _).add_const (3 * w)).div_const 4
  have hder2 : HasDerivAt (fun d ↦ 3 * (w - d) / 4) _ d :=
    (((hasDerivAt_id' _).const_sub w).const_mul 3).div_const 4
  have hder3 : HasDerivAt (fun w ↦ (d + 3 * w) / 4) _ w :=
    (((hasDerivAt_id' _).const_mul 3).const_add d).div_const 4
  have hder4 : HasDerivAt (fun w ↦ 3 * (w - d) / 4) _ w :=
    (((hasDerivAt_id' _).sub_const d).const_mul 3).div_const 4
  rw [hder1.deriv, hder2.deriv, hder3.deriv, hder4.deriv]
  ring

/-- For nonzero Af and Vf, the first-order variance of the ratio Vf/Af, in units of δ², is (Vf/Af)² times the bracket 5/(4Af²) + 9/(4Vf²) − 3/(2·Af·Vf). The last term in the bracket comes from the covariance of the two exchange energies. -/
theorem variance_of_exchange_energy_ratio (d w Af Vf : ℝ) (hd : 0 < d) (hw : 0 < w) (hne : Vf ^ 2 ≠ 0) (hne1 : Af * Vf ≠ 0)
    (eAf : Af = (d + 3 * w) / 4) (eVf : Vf = 3 * (w - d) / 4) :
    2 * ((deriv (fun d ↦ 3 * (w - d) / 4 / ((d + 3 * w) / 4)) d) ^ 2 + (deriv (fun w ↦ 3 * (w - d) / 4 / ((d + 3 * w) / 4)) w) ^ 2) = (Vf / Af) ^ 2 * (5 / 4 / Af ^ 2 + 9 / 4 / Vf ^ 2 - 3 / 2 / (Af * Vf)) := by
  subst eVf eAf
  have hder1 : HasDerivAt (fun d ↦ 3 * (w - d) / 4 / ((d + 3 * w) / 4)) _ d :=
    ((((hasDerivAt_id' _).const_sub w).const_mul 3).div_const 4).fun_div (((hasDerivAt_id' _).add_const (3 * w)).div_const 4) (by positivity)
  have hder2 : HasDerivAt (fun w ↦ 3 * (w - d) / 4 / ((d + 3 * w) / 4)) _ w :=
    ((((hasDerivAt_id' _).sub_const d).const_mul 3).div_const 4).fun_div ((((hasDerivAt_id' _).const_mul 3).const_add d).div_const 4) (by positivity)
  rw [hder1.deriv, hder2.deriv]
  grind

end ExchangeEnergiesAndTheirErrorsFrom
